import Mathlib

/-!
# Particle transport by a charge-density wave with a rotating phase

Independent spinless fermions in a one-dimensional charge-density wave obey H = −iħvσz∂x + m(σx cosθ + σy sinθ), with uniformly rotating phase θ=Ωt. Each wave number k gives a two-level problem εσz+mσx, where ε=ħvk−ħΩ/2, whose lower eigenvector is taken as occupied. Its right-moving weight is f(ε)=(1−ε/√(ε²+m²))/2 and its velocity is v(2f−1). Plane waves of wave number p are counted in the window |ħvp|<Λ. The integral of f(ε+a)−f(ε) over −Λ<ε<Λ is S(a)=−[√((Λ+a)²+m²)−√((Λ−a)²+m²)]/2.

In the theorems, hb is ħ, vs the Fermi velocity v, ms the half-gap m, Om the rotation rate Ω, W the energy ħΩ, and Lam the cutoff energy Λ. Further, en is ε, fo is f(ε), Ee is √(ε²+m²), and Ek is E=√((ħvk)²+m²). Bc is the lower band's Berry curvature ħvm²/(2E³), and Nw is the number of particles the window's states transport per period 2π/Ω.
-/

open Real

namespace ParticleTransportByAChargeDensity

/-- The derivative of (ε − √(ε² + m²))/2 with respect to ε is the right-moving weight f(ε). -/
theorem antiderivative_of_right_moving_weight (en ms Ee fo : ℝ) (hms : 0 < ms) (hne : Ee ≠ 0) (eEe : Ee = √(en ^ 2 + ms ^ 2))
    (efo : fo = (1 - en / Ee) / 2) :
    deriv (fun en ↦ (en - √(en ^ 2 + ms ^ 2)) / 2) en = fo := by
  subst efo eEe
  have hder : HasDerivAt (fun en ↦ (en - √(en ^ 2 + ms ^ 2)) / 2) _ en :=
    ((hasDerivAt_id' _).fun_sub ((((hasDerivAt_id' _).fun_pow 2).add_const (ms ^ 2)).sqrt (by positivity))).div_const 2
  rw [hder.deriv]
  ring

/-- The expression [√((Λ + ħΩ/2)² + m²) − √((Λ − ħΩ/2)² + m²)]/(ħΩ) for the number of particles transported per period equals 2S(−ħΩ/2)/(ħΩ), with S in its closed form. -/
theorem pumped_number_in_terms_of_occupation_shift (ms Lam W Nw : ℝ) (hms : 0 < ms) (hLam : 0 < Lam) (hW : 0 < W)
    (eNw : Nw = (√((Lam + W / 2) ^ 2 + ms ^ 2) - √((Lam - W / 2) ^ 2 + ms ^ 2)) / W) :
    Nw = 2 * ((-(√((Lam + (-W) / 2) ^ 2 + ms ^ 2) - √((Lam - (-W) / 2) ^ 2 + ms ^ 2))) / 2) / W := by
  subst eNw
  ring

/-- At Ω = 0, the velocity v(2f − 1) of the occupied state with wave number k equals −ħv²k/E. -/
theorem occupied_state_velocity_at_zero_rotation (k hb vs ms Ek : ℝ) (hhb : 0 < hb) (hvs : 0 < vs) (hms : 0 < ms)
    (hne : √((hb * vs * k - hb * 0 / 2) ^ 2 + ms ^ 2) ≠ 0) (hne1 : Ek ≠ 0)
    (eEk : Ek = √((hb * vs * k) ^ 2 + ms ^ 2)) :
    vs * (2 * ((1 - (hb * vs * k - hb * 0 / 2) / √((hb * vs * k - hb * 0 / 2) ^ 2 + ms ^ 2)) / 2) - 1) = (-hb) * vs ^ 2 * k / Ek := by
  subst eEk
  ring

/-- At fixed k, the derivative of the occupied state's velocity v(2f − 1) with respect to Ω, taken at Ω = 0, equals the Berry curvature ħvm²/(2E³). -/
theorem velocity_derivative_in_rotation_rate_eq_berry_curvature (k hb vs ms Ek Bc : ℝ) (hhb : 0 < hb) (hvs : 0 < vs) (hms : 0 < ms)
    (hne : 2 * Ek ^ 3 ≠ 0) (hne1 : √((hb * vs * k - hb * 0 / 2) ^ 2 + ms ^ 2) ≠ 0)
    (eEk : Ek = √((hb * vs * k) ^ 2 + ms ^ 2)) (eBc : Bc = hb * vs * ms ^ 2 / (2 * Ek ^ 3)) :
    deriv (fun Om ↦ vs * (2 * ((1 - (hb * vs * k - hb * Om / 2) / √((hb * vs * k - hb * Om / 2) ^ 2 + ms ^ 2)) / 2) - 1)) 0 = Bc := by
  subst eBc eEk
  have hder : HasDerivAt (fun Om ↦ vs * (2 * ((1 - (hb * vs * k - hb * Om / 2) / √((hb * vs * k - hb * Om / 2) ^ 2 + ms ^ 2)) / 2) - 1)) _ 0 :=
    (((((((((hasDerivAt_id' _).const_mul hb).div_const 2).const_sub (hb * vs * k)).fun_div (((((((hasDerivAt_id' _).const_mul hb).div_const 2).const_sub (hb * vs * k)).fun_pow 2).add_const (ms ^ 2)).sqrt (by positivity)) (by positivity)).const_sub 1).div_const 2).const_mul 2).sub_const 1).const_mul vs
  rw [hder.deriv]
  field_simp
  rw [Real.sq_sqrt (by positivity)]
  ring

end ParticleTransportByAChargeDensity
